import Mathlib

/-!
# Stopping and single-collision reflection of fast light ions

Fast light ions enter a deep, random target at normal incidence with energy w0. Along the path length s they lose energy E only to electrons, with −dE/ds = k√E, where k is a constant of the ion and target. The total path length to rest is R₀ = 2√w0/k. A reflected ion has undergone one deflection through more than 90° in the unscreened Coulomb field of a nucleus, which is taken as fixed, so the deflection costs no energy. The loss of incoming ions through earlier deflections is neglected. The target has nn atoms per unit volume, and C = Z₁Z₂e² (Gaussian units) is the Coulomb coupling constant for the charge numbers Z₁ of the ion and Z₂ of the target atoms. The reflection coefficient, the fraction of ions that leave through the entrance surface, is then (π/6)·nn·R₀·(C/w0)².
-/

open Real

namespace StoppingAndSingleCollisionReflectionOf

/-- The ion energy w0·(1 − s/R₀)², with R₀ = 2√w0/k, has the derivative −k·√w0·(1 − s/R₀) with respect to the path length s. -/
theorem deriv_ion_energy_along_path (k w0 s : ℝ) (hk : 0 < k) (hw0 : 0 < w0) (hs : 0 < s) :
    deriv (fun s ↦ w0 * (1 - s * k / (2 * √w0)) ^ 2) s = (-k) * √w0 * (1 - s * k / (2 * √w0)) := by
  have hder : HasDerivAt (fun s ↦ w0 * (1 - s * k / (2 * √w0)) ^ 2) _ s :=
    (((((hasDerivAt_id' _).mul_const k).div_const (2 * √w0)).const_sub 1).fun_pow 2).const_mul w0
  rw [hder.deriv]
  grind

/-- With R₀ = 2√w0/k inserted, the reflection coefficient (π/6)·nn·R₀·(C/w0)² equals (π/3)·nn·C²/(k·w0^(3/2)). -/
theorem reflection_coefficient_eq_in_incident_energy (C k w0 nn : ℝ) (hC : 0 < C) (hk : 0 < k) (hw0 : 0 < w0) (hnn : 0 < nn) :
    π / 6 * nn * (2 * √w0 / k) * (C / w0) ^ 2 = π / 3 * nn * C ^ 2 / (k * (√w0) ^ 3) := by
  grind

end StoppingAndSingleCollisionReflectionOf
